import Mathlib

/-!
# Capacitor mismatch in a binary-weighted charge-redistribution converter

A binary-weighted capacitor array samples the input vin with its top plate at zero volts. The top plate is then isolated, and the switched capacitance con goes to the reference vr, the rest of the array to ground. ct is the total array capacitance, cp the parasitic capacitance from top plate to ground, and vx the resulting top-plate voltage.

Code d switches on d of the mm = 2^N − 1 switchable unit capacitors of an N-bit array. aa is the sum of the relative capacitance errors of these d units, ss the sum over all mm units, and tt a common scale factor of the errors. Unit errors are independent, with zero mean and equal variance; for a change of resolution, this variance is inversely proportional to the unit area.
-/

open Real

namespace CapacitorMismatchInABinaryWeighted

/-- The stated top-plate voltage vx satisfies the charge balance of the isolated node, whose charge after sampling is −ct·vin. -/
theorem top_plate_voltage_satisfies_charge_balance (con ct cp vin vr vx : ℝ) (hcon : 0 < con) (hct : 0 < ct) (hcp : 0 < cp) (hvin : 0 < vin)
    (hvr : 0 < vr) (evx : vx = (con * vr - ct * vin) / (ct + cp)) :
    con * (vx - vr) + (ct - con) * vx + cp * vx = (-ct) * vin := by
  subst evx
  field_simp
  ring

/-- The derivative of the end-point-corrected level error at code d with respect to the error scale tt, taken at tt = 0, is aa − d·ss/mm. -/
theorem end_point_corrected_error_first_order (d mm aa ss : ℝ) (hd : 0 < d) (hmm : 0 < mm) (haa : 0 < aa) (hss : 0 < ss)
    (hne : mm + 0 * ss ≠ 0) :
    deriv (fun tt ↦ mm * (d + tt * aa) / (mm + tt * ss) - d) 0 = aa - d * ss / mm := by
  have hder : HasDerivAt (fun tt ↦ mm * (d + tt * aa) / (mm + tt * ss) - d) _ 0 :=
    (((((hasDerivAt_id' _).mul_const aa).const_add d).const_mul mm).fun_div (((hasDerivAt_id' _).mul_const ss).const_add mm) (by positivity)).sub_const d
  rw [hder.deriv]
  field_simp
  ring

/-- In units of the variance of one unit's relative error, the contributions of the d switched-on units and the mm − d remaining units to the variance of the first-order corrected error add up to d(mm − d)/mm. -/
theorem end_point_corrected_variance_sum (d mm : ℝ) (hd : 0 < d) (hmm : 0 < mm) :
    d * (1 - d / mm) ^ 2 + (mm - d) * (d / mm) ^ 2 = d * (mm - d) / mm := by
  field_simp
  ring

/-- The factor 2(2mm + 1)/mm, by which one more bit at fixed total capacitor area multiplies the variance of the differential error at the major code transition, equals 4(1 + 1/(2mm)). -/
theorem squared_error_growth_per_added_bit (mm : ℝ) (hmm : 0 < mm) :
    2 * (2 * mm + 1) / mm = 4 * (1 + 1 / (2 * mm)) := by
  field_simp
  ring

end CapacitorMismatchInABinaryWeighted
